import Mathlib

/-!
# Matching overlay of a scanner fleet when one scanner is corrected or withdrawn

Two implant layers are assigned independently, each with equal probability, to the scanners of a fleet. Both layers align to the same marks of an earlier layer. A scanner's fingerprint is the constant x displacement from the design grid that it leaves at a given wafer point, the same in both layers. The overlay is the second layer's fingerprint minus the first's, and its square is averaged over the assignments.

x, y and z are the fingerprints in a fleet of three. For a general fleet, n is the number of scanners, s the sample standard deviation of their fingerprints (divisor n − 1), and q the distance of one scanner's fingerprint from the mean of the others. The full fleet's mean-square overlay is taken as 2s²(n − 1)/n, and its reduction when that scanner is corrected to the mean of the others as 2(n − 1)q²/n².
-/

open Real

namespace MatchingOverlayOfAScannerFleet

/-- For three scanners, the mean-square overlay over the nine ordered pairs equals twice the sample variance of the fingerprints times 2/3. -/
theorem mean_square_overlay_three_scanners (x y z : ℝ) :
    2 * ((x - y) ^ 2 + (y - z) ^ 2 + (z - x) ^ 2) / 9 = 2 * (((x - (x + y + z) / 3) ^ 2 + (y - (x + y + z) / 3) ^ 2 + (z - (x + y + z) / 3) ^ 2) / 2) * (2 / 3) := by
  ring

/-- The mean-square overlay with one scanner corrected to the mean of the others, multiplied by n/(n − 1), equals 2s² − 2q²/n. This is the mean-square overlay when that scanner is withdrawn instead and the others share both layers equally. -/
theorem withdrawn_overlay_from_corrected_overlay (n s q : ℝ) (hn : 0 < n) (hs : 0 < s) (hq : 0 < q) (hne : n - 1 ≠ 0) :
    n / (n - 1) * (2 * s ^ 2 * (n - 1) / n - 2 * (n - 1) * q ^ 2 / n ^ 2) = 2 * s ^ 2 - 2 * q ^ 2 / n := by
  field_simp

/-- The mean-square overlay after the withdrawal of one scanner, minus that of the full fleet, equals 2(s² − q²)/n. -/
theorem overlay_change_on_withdrawal (n s q : ℝ) (hn : 0 < n) (hs : 0 < s) (hq : 0 < q) :
    2 * s ^ 2 - 2 * q ^ 2 / n - 2 * s ^ 2 * (n - 1) / n = 2 * (s ^ 2 - q ^ 2) / n := by
  field_simp
  ring

end MatchingOverlayOfAScannerFleet
